import Mathlib

/-!
# Likelihood terms for locating a step in the mean

Readings with normal noise of known standard deviation s have a mean that steps up by D at an unknown time. Both levels are known, and the change time is estimated by maximising the log-likelihood for independent readings. For a reading taken after the step, er is its deviation from the new mean, here taken as positive.

For small D/s, the suitably scaled log-likelihood on one side of the change tends to a standard Brownian motion with drift −1/2. Let x be the height of its maximum and T the time at which it is reached. Given x, the mean of exp(−p·T) has the logarithm x·(1/2 − √(1/4 + 2p)), where p is the transform variable. The derivative of this logarithm with respect to p at p = 0 is minus the mean of T.
-/

open Real

namespace LikelihoodTermsForLocatingAStep

/-- The change in log-likelihood when a reading taken after the step is assigned to the old level is the sum of a term linear in the noise, −(D/s)·(er/s), and a constant drift, −(D/s)²/2. -/
theorem log_likelihood_change_eq_noise_and_drift (er D s : ℝ) (her : 0 < er) (hD : 0 < D) (hs : 0 < s) :
    (er ^ 2 - (er + D) ^ 2) / (2 * s ^ 2) = (-(D / s)) * (er / s) - (D / s) ^ 2 / 2 := by
  ring

/-- The logarithm of the transform of the time T, for a maximum of height x, has the derivative −2x with respect to p at p = 0. -/
theorem deriv_log_transform_of_maximum_time_at_zero (x : ℝ) (hx : 0 < x) :
    deriv (fun p ↦ x * (1 / 2 - √(1 / 4 + 2 * p))) 0 = (-2) * x := by
  have hder : HasDerivAt (fun p ↦ x * (1 / 2 - √(1 / 4 + 2 * p))) _ 0 :=
    (((((hasDerivAt_id' _).const_mul 2).const_add (1 / 4)).sqrt (by positivity)).const_sub (1 / 2)).const_mul x
  rw [hder.deriv]
  ring

end LikelihoodTermsForLocatingAStep
